import Mathlib

/-!
# Saturation of the measured interface-trap conductance peak in a MOS capacitor

A MOS capacitor at angular frequency ω is modelled, per unit area, as a lossless oxide capacitance Co in series with a parallel combination of depletion capacitance cd and interface traps. The static trap capacitance is ct, Aa = Co + cd, and k = ct/Aa. A single trap level has complex capacitance ct/(1 + jωτ), with τ = Rt·ct and capture resistance Rt. For any trap distribution, the complex trap capacitance divided by Aa is written r·exp(−j·th). The normalised loss hp is the measured parallel conductance over ω, divided by its ceiling Co²/(2Aa). For one level it peaks at ωτ = 1 + k. The relative error of the peak height is et. For a lossless interface, x is the capacitance beneath the oxide and u the measured capacitance, both divided by Co.
-/

open Real

namespace SaturationOfTheMeasuredInterfaceTrap

/-- For real positive capacitances, Co in series with cd + ct equals the trap-free value Co·cd/(Co + cd) plus the trap term Co²/(Co + cd) · k/(1 + k), where k = ct/(Co + cd). -/
theorem series_capacitance_splits_into_trap_free_and_trap_terms (Co cd ct : ℝ) (hCo : 0 < Co) (hcd : 0 < cd) (hct : 0 < ct) :
    1 / (1 / Co + 1 / (cd + ct)) = Co * cd / (Co + cd) + Co ^ 2 / (Co + cd) * (ct / (Co + cd)) / (1 + ct / (Co + cd)) := by
  field_simp
  ring

/-- For a single trap level, the normalised loss evaluated at ωτ = 1 + k equals k/(1 + k). -/
theorem single_level_normalised_loss_at_peak_frequency (k : ℝ) (hk : 0 < k) :
    2 * k * ((1 + k) / (1 + (1 + k) ^ 2)) / ((1 + k / (1 + (1 + k) ^ 2)) ^ 2 + (k * (1 + k) / (1 + (1 + k) ^ 2)) ^ 2) = k / (1 + k) := by
  field_simp
  ring

/-- The logarithmic derivative of the single-level peak height k/(1 + k) with respect to ln k is 1/(1 + k). -/
theorem single_level_peak_sensitivity (k : ℝ) (hk : 0 < k) :
    k * deriv (fun k ↦ log (k / (1 + k))) k = 1 / (1 + k) := by
  have hder : HasDerivAt (fun k ↦ log (k / (1 + k))) _ k :=
    ((hasDerivAt_id' _).fun_div ((hasDerivAt_id' _).const_add 1) (by positivity)).log (by positivity)
  rw [hder.deriv]
  field_simp
  ring

/-- At k = 1/et, the normalised single-level peak height k/(1 + k), raised by the factor 1 + et, equals the ceiling value 1. -/
theorem error_bar_reaches_ceiling_at_k_inverse_error (et : ℝ) (het : 0 < et) :
    (1 + et) * (1 / et) / (1 + 1 / et) = 1 := by
  field_simp
  ring

/-- With τ = Rt·ct, the angular frequency (1 + k)/τ of the single-level peak equals (1/Aa + 1/ct)/Rt. -/
theorem single_level_peak_frequency_from_capture_resistance (ct Rt Aa : ℝ) (hct : 0 < ct) (hRt : 0 < Rt) (hAa : 0 < Aa) :
    (1 + ct / Aa) / (Rt * ct) = (1 / Aa + 1 / ct) / Rt := by
  field_simp
  ring

/-- At fixed angle th, the normalised loss hp = 2r·sin th/(1 + 2r·cos th + r²), where it is defined and nonzero, satisfies (r/hp)·∂hp/∂r = (1 − r²)/(1 + 2r·cos th + r²). -/
theorem normalised_loss_sensitivity_at_fixed_phase (r th hp : ℝ) (hr : 0 < r) (hth : 0 < th) (hne : 1 + 2 * r * cos th + r ^ 2 ≠ 0)
    (hne1 : hp ≠ 0) (ehp : hp = 2 * r * sin th / (1 + 2 * r * cos th + r ^ 2)) :
    r * deriv (fun r ↦ 2 * r * sin th / (1 + 2 * r * cos th + r ^ 2)) r / hp = (1 - r ^ 2) / (1 + 2 * r * cos th + r ^ 2) := by
  subst ehp
  have hder : HasDerivAt (fun r ↦ 2 * r * sin th / (1 + 2 * r * cos th + r ^ 2)) _ r :=
    (((hasDerivAt_id' _).const_mul 2).mul_const (sin th)).fun_div (((((hasDerivAt_id' _).const_mul 2).mul_const (cos th)).const_add 1).fun_add ((hasDerivAt_id' _).fun_pow 2)) hne
  rw [hder.deriv]
  grind

/-- For a lossless interface, the map u ↦ u/(1 − u), which recovers the capacitance beneath the oxide from the measured one, has derivative (1 + x)² at u = x/(1 + x). -/
theorem oxide_removal_derivative_for_lossless_interface (x : ℝ) (hx : 0 < x) (hne : 1 - x / (1 + x) ≠ 0) :
    deriv (fun u ↦ u / (1 - u)) (x / (1 + x)) = (1 + x) ^ 2 := by
  have hder : HasDerivAt (fun u ↦ u / (1 - u)) _ (x / (1 + x)) :=
    (hasDerivAt_id' _).fun_div ((hasDerivAt_id' _).const_sub 1) (by positivity)
  rw [hder.deriv]
  field_simp
  ring

end SaturationOfTheMeasuredInterfaceTrap
